import Mathlib

/-!
# Two-Box Screening and the Occupation Factor of the Koopmans Shift

The Koopmans correction to an orbital level depends on how the energy curves with the orbital's occupation while the other electrons relax. In a two-box model, one electron is added to box 1. The interaction kernel is Us within a box and Vs between the boxes. The other electrons change their number by ys in box 1 and by −ys in box 2. For independent electrons, d is the number transferred per unit difference in potential energy between the boxes, so the transfer costs ys²/(2d). The value of ys is a premise: ys = −d(Us − Vs)/(1 + 2d(Us − Vs)), with nonzero denominator.

Separately, f is the occupation at which an orbital's level is taken. For an energy quadratic in the occupation, the filled–empty energy difference is this level plus the curvature times ((1 − f)² − f²)/2.
-/

open Real

namespace TwoBoxScreeningAndTheOccupation

/-- At the given transfer ys, twice the second-order energy of the two boxes equals Us − d(Us − Vs)²/(1 + 2d(Us − Vs)). -/
theorem twice_two_box_energy_at_given_transfer (d Us Vs ys : ℝ) (hd : 0 < d) (hUs : 0 < Us) (hVs : 0 < Vs)
    (hne : 1 + 2 * d * (Us - Vs) ≠ 0) (eys : ys = (-d) * (Us - Vs) / (1 + 2 * d * (Us - Vs))) :
    2 * (Us * ((1 + ys) ^ 2 + ys ^ 2) / 2 - Vs * (1 + ys) * ys + ys ^ 2 / (2 * d)) = Us - d * (Us - Vs) ^ 2 / (1 + 2 * d * (Us - Vs)) := by
  subst eys
  field_simp
  ring

/-- The factor ((1 − f)² − f²)/2, which multiplies the curvature in the filled–empty energy difference, equals 1/2 − f. -/
theorem curvature_factor_eq_half_sub_occupation (f : ℝ) (hf : 0 < f) :
    ((1 - f) ^ 2 - f ^ 2) / 2 = 1 / 2 - f := by
  ring

end TwoBoxScreeningAndTheOccupation
